import Mathlib

/-!
# Atom exchange in electroless Co-W-P films

A dense film of Co, W and P grows by reduction of Co(II), W(VI) and P(I), which take 2, 6 and 1 electrons per atom. The molar volumes of the elements are constant and additive. At a fixed partial current density for these reductions, the growth rate is proportional to the film's mean molar volume divided by its mean number of electrons per deposited atom.

In the first theorem, vv and nn are these two means before an exchange, and y is the fraction of all atoms changed from cobalt to another element. That element's molar volume minus cobalt's is aa, and its electron number minus 2 is bb; both are positive.

In the second, fw and fp are the atomic fractions of W and P, the remainder being Co, and gC, gW and gP are the molar volumes of Co, W and P.
-/

open Real

namespace AtomExchangeInElectrolessCoW

/-- The derivative of the ratio of mean molar volume to mean electron number with respect to the exchanged fraction y is aa·nn − bb·vv divided by the square of the electron number after the exchange. -/
theorem deriv_volume_per_electron_number_wrt_exchanged_fraction (y vv nn aa bb : ℝ) (hy : 0 < y) (hvv : 0 < vv) (hnn : 0 < nn) (haa : 0 < aa)
    (hbb : 0 < bb) :
    deriv (fun y ↦ (vv + aa * y) / (nn + bb * y)) y = (aa * nn - bb * vv) / (nn + bb * y) ^ 2 := by
  have hder : HasDerivAt (fun y ↦ (vv + aa * y) / (nn + bb * y)) _ y :=
    (((hasDerivAt_id' _).const_mul aa).const_add vv).fun_div (((hasDerivAt_id' _).const_mul bb).const_add nn) (by positivity)
  rw [hder.deriv]
  ring

/-- The film's mean electron number times the molar volume difference between tungsten and cobalt, minus four times the film's mean molar volume, equals an expression that does not contain the tungsten fraction. -/
theorem tungsten_exchange_balance_eq_expression_without_tungsten_fraction (fw fp gC gW gP : ℝ) (hfw : 0 < fw) (hfp : 0 < fp) (hgC : 0 < gC) (hgW : 0 < gW)
    (hgP : 0 < gP) :
    (2 + 4 * fw - fp) * (gW - gC) - 4 * ((1 - fw - fp) * gC + fw * gW + fp * gP) = (2 - fp) * (gW - gC) - 4 * (gC + fp * (gP - gC)) := by
  ring

end AtomExchangeInElectrolessCoW
